import Mathlib

/-!
# Leakage of a rough silicide interface: moments of a spiked interface and the Gaussian exponent

A rough silicide layer lies above a flat junction, so the spacing between them varies from place to place. Averaged over projected area, the spacing has mean mS and root-mean-square deviation sigS, the roughness. Each patch is assumed to leak in parallel with the others, with a current per area proportional to exp(−y/lamS), where y is the local spacing and lamS is a constant decay length. The lengths mS, sigS and lamS are positive.

Two distributions of the spacing are considered. A spiked interface has one tenth of its area at spacing mS − 3·sigS and nine tenths at mS + sigS/3. A Gaussian interface has an area density proportional to exp(−(y − mS)²/(2·sigS²)), and for it the leakage law is continued as a formula to y ≤ 0.
-/

open Real

namespace LeakageOfARoughSilicideInterface

/-- With one tenth of the area at spacing mS − 3·sigS and nine tenths at mS + sigS/3, the mean spacing is mS. -/
theorem spiked_interface_mean_spacing (mS sigS : ℝ) (hmS : 0 < mS) (hsigS : 0 < sigS) :
    (mS - 3 * sigS) / 10 + 9 * (mS + sigS / 3) / 10 = mS := by
  ring

/-- The deviations −3·sigS and sigS/3 of the spiked interface, weighted by the area fractions 1/10 and 9/10, have mean square sigS². -/
theorem spiked_interface_variance (sigS : ℝ) (hsigS : 0 < sigS) :
    ((-3) * sigS) ^ 2 / 10 + 9 * (sigS / 3) ^ 2 / 10 = sigS ^ 2 := by
  ring

/-- The third central moment of the spacing of the spiked interface is −8·sigS³/3. -/
theorem spiked_interface_third_central_moment (sigS : ℝ) (hsigS : 0 < sigS) :
    ((-3) * sigS) ^ 3 / 10 + 9 * (sigS / 3) ^ 3 / 10 = (-8) * sigS ^ 3 / 3 := by
  ring

/-- The exponent of the Gaussian area density times the local leakage equals the exponent of a Gaussian of deviation sigS centred on the spacing mS − sigS²/lamS, plus the term −mS/lamS + sigS²/(2·lamS²), which does not depend on y. -/
theorem gaussian_leakage_exponent_completed_square (mS sigS lamS y : ℝ) (hmS : 0 < mS) (hsigS : 0 < sigS) (hlamS : 0 < lamS) :
    (-(y - mS) ^ 2) / (2 * sigS ^ 2) - y / lamS = (-(y - (mS - sigS ^ 2 / lamS)) ^ 2) / (2 * sigS ^ 2) - mS / lamS + sigS ^ 2 / (2 * lamS ^ 2) := by
  field_simp
  ring

end LeakageOfARoughSilicideInterface
